import Mathlib

/-!
# Model energies of a two-electron ion and of a mixture with fractional electron number

Nonrelativistic electrons surround a fixed point nucleus of continuous charge Z > 0; energies are in hartree. En1 = −Z²/2 is the one-electron ground-state energy. The two-electron energy is modelled by a truncated 1/Z expansion, En2s = −Z² + 5Z/8 − cs + bs/Z, with positive parameters cs and bs. Ips = Z²/2 − 5Z/8 + cs − bs/Z is the model's ionization energy. Evar is the separately given trial energy ζ² − 2Zζ + 5ζ/8 at ζ = Z − 5/16.

An electron number N between 1 and 2 is defined as a mixture of the one- and two-electron ground states with weights 2 − N and N − 1. Epath is the mixture's energy along the line of fixed net charge N = Z + 2 − Z0, which passes through the two-electron ion of nuclear charge Z0.
-/

open Real

namespace ModelEnergiesOfATwoElectron

/-- The one-electron energy minus the model two-electron energy equals Z²/2 − 5Z/8 + cs − bs/Z, the model's energy for removing one electron. -/
theorem model_ionization_energy_eq_energy_difference (Z cs bs En1 En2s Ips : ℝ) (hZ : 0 < Z) (hcs : 0 < cs) (hbs : 0 < bs)
    (eEn1 : En1 = (-Z ^ 2) / 2) (eEn2s : En2s = (-Z ^ 2) + 5 * Z / 8 - cs + bs / Z)
    (eIps : Ips = Z ^ 2 / 2 - 5 * Z / 8 + cs - bs / Z) :
    En1 - En2s = Ips := by
  subst eIps eEn2s eEn1
  ring

/-- At ζ = Z − 5/16, the trial energy ζ² − 2Zζ + 5ζ/8 equals −(Z − 5/16)². -/
theorem trial_energy_eq_neg_square_of_shifted_charge (Z Evar : ℝ) (hZ : 0 < Z)
    (eEvar : Evar = (Z - 5 / 16) ^ 2 - 2 * Z * (Z - 5 / 16) + 5 * (Z - 5 / 16) / 8) :
    -Evar = (Z - 5 / 16) ^ 2 := by
  subst eEvar
  ring

/-- At N = Z + 2 − Z0, the one-electron energy and the model two-electron energy, weighted by 2 − N and N − 1, add up to Epath = (Z0 − Z)·En1 + (1 − Z0 + Z)·En2s. -/
theorem mixture_energy_along_fixed_net_charge_line (Z Z0 cs bs En1 En2s Epath : ℝ) (hZ : 0 < Z) (hZ0 : 0 < Z0) (hcs : 0 < cs) (hbs : 0 < bs)
    (eEn1 : En1 = (-Z ^ 2) / 2) (eEn2s : En2s = (-Z ^ 2) + 5 * Z / 8 - cs + bs / Z)
    (eEpath : Epath = (Z0 - Z) * En1 + (1 - Z0 + Z) * En2s) :
    (2 - (Z + 2 - Z0)) * ((-Z ^ 2) / 2) + (Z + 2 - Z0 - 1) * ((-Z ^ 2) + 5 * Z / 8 - cs + bs / Z) = Epath := by
  subst eEpath eEn2s eEn1
  ring

end ModelEnergiesOfATwoElectron
